import Mathlib

/-!
# Two resistively coupled oscillators with mismatched frequencies: linearization and the first phase-noise correction

Two LC oscillators differing only in inductance lock through a resistor of conductance Gc. Each has capacitance C, loss conductance G, small-signal active conductance −Ga, cubic saturation and weak white noise with noise factor F. Envelopes vary slowly.

The free-running angular frequencies lie dd above and below their mean. The coupling rate is k = Gc/(2C); an uncoupled oscillator restores its amplitude at rate g = (Ga−G)/C. The phase difference is t + 2·ch, where t is its locked value and ch is half its deviation from that value. Further, ps = 2k/g and rs = (Ga−G)/(F·G).

With normalized mismatch x = dd/k = 2·dd/(g·ps), each oscillator's close-in phase noise is (1 + B·x²)/2 times an uncoupled oscillator's, to order x². The coefficient B, taken as given, sums loading, amplitude-to-phase conversion and resistor noise.
-/

open Real

namespace TwoResistivelyCoupledOscillatorsWithMismatched

/-- At equal amplitudes and without noise, ch, half the deviation of the phase difference from lock, changes at the rate dd − k·sin(t + 2·ch). The derivative of this rate with respect to ch at ch = 0 is −2k·cos t. -/
theorem half_phase_deviation_rate_slope_at_lock (t k dd : ℝ) (hk : 0 < k) (hdd : 0 < dd) :
    deriv (fun ch ↦ dd - k * sin (t + 2 * ch)) 0 = (-2) * k * cos t := by
  have hder : HasDerivAt (fun ch ↦ dd - k * sin (t + 2 * ch)) _ 0 :=
    ((((hasDerivAt_id' _).const_mul 2).const_add t).sin.const_mul k).const_sub dd
  rw [hder.deriv]
  ring

/-- At equal amplitudes, the phase-dependent coupling term in each oscillator's fractional rate of amplitude change is k·cos(t + 2·ch). Its derivative with respect to ch, half the deviation of the phase difference from lock, is −2k·sin t at ch = 0. -/
theorem amplitude_coupling_slope_in_half_phase_deviation (t k : ℝ) (hk : 0 < k) :
    deriv (fun ch ↦ k * cos (t + 2 * ch)) 0 = (-2) * k * sin t := by
  have hder : HasDerivAt (fun ch ↦ k * cos (t + 2 * ch)) _ 0 :=
    (((hasDerivAt_id' _).const_mul 2).const_add t).cos.const_mul k
  rw [hder.deriv]
  ring

/-- For positive g, ps, rs and dd, with B = ps/2 + ps²/(1 + ps)² + (rs·ps/2)·(1 − ps)²/(1 + ps)² and x = 2·dd/(g·ps), the first phase-noise correction B·x² equals (2·dd/g)²·[1/(2·ps) + 1/(1 + ps)² + (rs/(2·ps))·(1 − ps)²/(1 + ps)²]. -/
theorem first_noise_correction_in_terms_of_mismatch_and_coupling (g ps rs dd : ℝ) (hg : 0 < g) (hps : 0 < ps) (hrs : 0 < rs) (hdd : 0 < dd) :
    (ps / 2 + ps ^ 2 / (1 + ps) ^ 2 + rs * ps / 2 * (1 - ps) ^ 2 / (1 + ps) ^ 2) * (2 * dd / (g * ps)) ^ 2 = (2 * dd / g) ^ 2 * (1 / (2 * ps) + 1 / (1 + ps) ^ 2 + rs / (2 * ps) * (1 - ps) ^ 2 / (1 + ps) ^ 2) := by
  field_simp

end TwoResistivelyCoupledOscillatorsWithMismatched
